import Mathlib

/-!
# Losses, power and efficiency of an overdamped microsphere engine

A microsphere in a harmonic optical trap in water runs as an overdamped engine between baths at T_h and T_c. Its Gaussian position width grows linearly in time from w₁ to w₂ = 2w₁ on the hot branch and shrinks back on the cold one. Drags ζ_h, ζ_c are constant, switches are instantaneous, and kinetic energy is left out.

With ΔS = k_B ln 2 and A_i = ζ_i(w₂ − w₁)², branch i of duration τ_i loses A_i/τ_i. Lossless work is w0 = (T_h − T_c)ΔS, lossless heat intake h = T_hΔS; the losses are d = A_h/τ_h and g = A_c/τ_c. Also s = √(T_c/T_h).

In loss_excess_over_bound, p = √A_h, q = √A_c, t1 = τ_h, t2 = τ_c. In power_shortfall_eq_square, p = √A_h + √A_c and t1 = τ_h + τ_c.
-/

open Real

namespace LossesPowerAndEfficiencyOfAn

/-- The derivative of the efficiency with respect to the hot-branch loss, at fixed cold-branch loss, is minus the heat released to the cold bath divided by the square of the heat absorbed from the hot bath. -/
theorem deriv_efficiency_wrt_hot_loss (w0 d g h : ℝ) (hw0 : 0 < w0) (hd : 0 < d) (hg : 0 < g) (hh : 0 < h) (hne : h - d ≠ 0)
    (hne1 : (h - d) ^ 2 ≠ 0) :
    deriv (fun d ↦ (w0 - d - g) / (h - d)) d = (-(h - w0 + g)) / (h - d) ^ 2 := by
  have hder : HasDerivAt (fun d ↦ (w0 - d - g) / (h - d)) _ d :=
    (((hasDerivAt_id' _).const_sub w0).sub_const g).fun_div ((hasDerivAt_id' _).const_sub h) hne
  rw [hder.deriv]
  ring

/-- The total loss of the two branches exceeds (√A_h + √A_c)²/(τ_h + τ_c) by (√A_h τ_c − √A_c τ_h)²/(τ_h τ_c (τ_h + τ_c)). -/
theorem loss_excess_over_bound (p q t1 t2 : ℝ) (hp : 0 < p) (hq : 0 < q) (ht1 : 0 < t1) (ht2 : 0 < t2) :
    p ^ 2 / t1 + q ^ 2 / t2 - (p + q) ^ 2 / (t1 + t2) = (p * t2 - q * t1) ^ 2 / (t1 * t2 * (t1 + t2)) := by
  field_simp
  ring

/-- With the loss at (√A_h + √A_c)² divided by the total time, the power falls short of w0²/(4(√A_h + √A_c)²) by the square of a difference. -/
theorem power_shortfall_eq_square (p w0 t1 : ℝ) (hp : 0 < p) (hw0 : 0 < w0) (ht1 : 0 < t1) :
    w0 ^ 2 / (4 * p ^ 2) - (w0 / t1 - p ^ 2 / t1 ^ 2) = (w0 / (2 * p) - p / t1) ^ 2 := by
  field_simp
  ring

/-- For drags in the ratio ζ_h/ζ_c = T_h/T_c, where the hot branch's share of the loss is 1/(1 + s), the expression for the efficiency at maximum power equals 1 − √(T_c/T_h). -/
theorem efficiency_at_max_power_symmetric_dissipation (s : ℝ) (hs : 0 < s) (hne : 2 - (1 - s ^ 2) / (1 + s) ≠ 0) :
    (1 - s ^ 2) / (2 - (1 - s ^ 2) / (1 + s)) = 1 - s := by
  grind

end LossesPowerAndEfficiencyOfAn
